import Mathlib

/-!
# Shear stress and die force in a die-attach joint

An attach joins a die to a substrate under a uniform temperature change. All parts are linear elastic. The die and substrate stay flat, each with displacement along x uniform through its thickness, and share one uniform strain along y. The attach carries only shear, and the end faces are free of force.

x is the position measured from the joint centre, Ls the joint length, gs the attach thickness and Gs its shear modulus. Cs is the sum of 1/(E·h) over die and substrate, with plane-strain modulus E and thickness h. ds is the die's strain along x without axial force minus the substrate's, and qs = √(Gs·Cs/gs). tauS is the attach shear stress at x, positive when the die is displaced towards +x relative to the substrate. NS is the die's axial force at x per unit width, positive in tension.
-/

open Real

namespace ShearStressAndDieForceIn

/-- The derivative of the die's axial force per unit width with respect to x equals the attach shear stress, for the given force and shear profiles. -/
theorem deriv_die_force_eq_attach_shear (x Gs gs Cs ds Ls qs tauS : ℝ) (hx : 0 < x) (hGs : 0 < Gs) (hgs : 0 < gs) (hCs : 0 < Cs)
    (hds : 0 < ds) (hLs : 0 < Ls) (eqs : qs = √(Gs * Cs / gs))
    (etauS : tauS = Gs * ds * sinh (qs * x) / (gs * qs * cosh (qs * Ls / 2))) :
    deriv (fun x ↦ (-ds) / Cs * (1 - cosh (√(Gs * Cs / gs) * x) / cosh (√(Gs * Cs / gs) * Ls / 2))) x = tauS := by
  subst etauS eqs
  have hder : HasDerivAt (fun x ↦ (-ds) / Cs * (1 - cosh (√(Gs * Cs / gs) * x) / cosh (√(Gs * Cs / gs) * Ls / 2))) _ x :=
    ((((hasDerivAt_id' _).const_mul (√(Gs * Cs / gs))).cosh.div_const (cosh (√(Gs * Cs / gs) * Ls / 2))).const_sub 1).const_mul ((-ds) / Cs)
  rw [hder.deriv]
  grind

/-- The derivative of the attach shear stress with respect to x equals Gs/gs times the strain difference Cs·NS + ds between die and substrate, for the given shear and force profiles. -/
theorem deriv_attach_shear_eq_modulus_div_thickness_mul_strain_difference (x Gs gs Cs ds Ls qs NS : ℝ) (hx : 0 < x) (hGs : 0 < Gs) (hgs : 0 < gs) (hCs : 0 < Cs)
    (hds : 0 < ds) (hLs : 0 < Ls) (eqs : qs = √(Gs * Cs / gs))
    (eNS : NS = (-ds) / Cs * (1 - cosh (qs * x) / cosh (qs * Ls / 2))) :
    deriv (fun x ↦ Gs * ds * sinh (√(Gs * Cs / gs) * x) / (gs * √(Gs * Cs / gs) * cosh (√(Gs * Cs / gs) * Ls / 2))) x = Gs / gs * (Cs * NS + ds) := by
  subst eNS eqs
  have hder : HasDerivAt (fun x ↦ Gs * ds * sinh (√(Gs * Cs / gs) * x) / (gs * √(Gs * Cs / gs) * cosh (√(Gs * Cs / gs) * Ls / 2))) _ x :=
    (((hasDerivAt_id' _).const_mul (√(Gs * Cs / gs))).sinh.const_mul (Gs * ds)).div_const (gs * √(Gs * Cs / gs) * cosh (√(Gs * Cs / gs) * Ls / 2))
  rw [hder.deriv]
  field_simp
  ring

/-- The given profile of the die's axial force vanishes at the edge x = Ls/2. -/
theorem die_force_at_right_edge_eq_zero (Gs gs Cs ds Ls : ℝ) (hGs : 0 < Gs) (hgs : 0 < gs) (hCs : 0 < Cs) (hds : 0 < ds)
    (hLs : 0 < Ls) :
    (-ds) / Cs * (1 - cosh (√(Gs * Cs / gs) * (Ls / 2)) / cosh (√(Gs * Cs / gs) * Ls / 2)) = 0 := by
  field_simp
  ring

/-- At the edge x = Ls/2, the given profile of the attach shear stress takes the value Gs·ds·tanh(qs·Ls/2)/(gs·qs). -/
theorem attach_shear_at_right_edge_eq_tanh_formula (Gs gs Cs ds Ls qs : ℝ) (hGs : 0 < Gs) (hgs : 0 < gs) (hCs : 0 < Cs) (hds : 0 < ds)
    (hLs : 0 < Ls) (eqs : qs = √(Gs * Cs / gs)) :
    Gs * ds * sinh (√(Gs * Cs / gs) * (Ls / 2)) / (gs * √(Gs * Cs / gs) * cosh (√(Gs * Cs / gs) * Ls / 2)) = Gs * ds * tanh (qs * Ls / 2) / (gs * qs) := by
  subst eqs
  rw [Real.tanh_eq_sinh_div_cosh]
  field_simp

end ShearStressAndDieForceIn
